import Mathlib

/-!
# Dose dependence of the active density of proximity-deactivated dopants

Dopants lie in a flat plane, with positions that follow Poisson statistics. A dopant is active if no other dopant lies within the distance r of it, and r does not depend on the dose. The dose s is the mean number of dopants per unit area of the plane. In this model the mean number of active dopants per unit area is s·exp(−πr²s), and the optimum dose is 1/(πr²). The number x is a factor by which the optimum dose is multiplied in one case and divided in the other. The expression 2 ln x − x + 1/x is the natural logarithm of the ratio of the two active densities, with the density at the multiplied dose in the numerator.
-/

open Real

namespace DoseDependenceOfTheActiveDensity

/-- The derivative of the active dopant density s·exp(−πr²s) with respect to the dose s is (1 − πr²s)·exp(−πr²s). -/
theorem deriv_active_density_wrt_dose (s r : ℝ) (hs : 0 < s) (hr : 0 < r) :
    deriv (fun s ↦ s * exp ((-π) * r ^ 2 * s)) s = (1 - π * r ^ 2 * s) * exp ((-π) * r ^ 2 * s) := by
  have hder : HasDerivAt (fun s ↦ s * exp ((-π) * r ^ 2 * s)) _ s :=
    (hasDerivAt_id' _).fun_mul ((hasDerivAt_id' _).const_mul ((-π) * r ^ 2)).exp
  rw [hder.deriv]
  ring

/-- The derivative of the logarithmic ratio of the active densities, 2 ln x − x + 1/x, with respect to the dose factor x is −(1 − 1/x)². -/
theorem deriv_log_active_density_ratio_wrt_dose_factor (x : ℝ) (hx : 0 < x) :
    deriv (fun x ↦ 2 * log x - x + 1 / x) x = -(1 - 1 / x) ^ 2 := by
  have hder : HasDerivAt (fun x ↦ 2 * log x - x + 1 / x) _ x :=
    ((((hasDerivAt_id' _).log (by positivity)).const_mul 2).fun_sub (hasDerivAt_id' _)).fun_add ((hasDerivAt_const _ 1).fun_div (hasDerivAt_id' _) (by positivity))
  rw [hder.deriv]
  ring

end DoseDependenceOfTheActiveDensity
